import Mathlib

/-!
# Displacement and stress of a longitudinal wave in a superlattice layer

A longitudinal wave of angular frequency w travels along the normal of the layers in a superlattice. Each layer is treated as a lossless elastic continuum; the theorems concern a single layer with density r and sound speed v, so that r·v is its acoustic impedance. The position x is the distance into the layer from the face where the wave enters the calculation. At that face the displacement is u0 and the stress divided by w is s0; at x the same two quantities are uu and ss. The stress is taken as r·v² times the derivative of the displacement with respect to x. All displacements and stresses are amplitudes, with the harmonic time dependence left out, so the acceleration is −w² times the displacement.
-/

open Real

namespace DisplacementAndStressOfALongitudinal

/-- For the displacement u0 cos(w x/v) + (s0/(r v)) sin(w x/v), the stress divided by w is s0 cos(w x/v) − r v u0 sin(w x/v). -/
theorem scaled_stress_from_displacement_in_layer (x w r v u0 s0 ss : ℝ) (hx : 0 < x) (hw : 0 < w) (hr : 0 < r) (hv : 0 < v) (hu0 : 0 < u0)
    (hs0 : 0 < s0) (ess : ss = s0 * cos (w * x / v) - r * v * u0 * sin (w * x / v)) :
    r * v ^ 2 * deriv (fun x ↦ u0 * cos (w * x / v) + s0 / (r * v) * sin (w * x / v)) x / w = ss := by
  subst ess
  have hder : HasDerivAt (fun x ↦ u0 * cos (w * x / v) + s0 / (r * v) * sin (w * x / v)) _ x :=
    ((((hasDerivAt_id' _).const_mul w).div_const v).cos.const_mul u0).fun_add ((((hasDerivAt_id' _).const_mul w).div_const v).sin.const_mul (s0 / (r * v)))
  rw [hder.deriv]
  field_simp
  ring

/-- For the scaled stress s0 cos(w x/v) − r v u0 sin(w x/v), the gradient of the stress equals the density times the acceleration −w² uu, where uu = u0 cos(w x/v) + (s0/(r v)) sin(w x/v). -/
theorem stress_gradient_eq_density_mul_acceleration (x w r v u0 s0 uu : ℝ) (hx : 0 < x) (hw : 0 < w) (hr : 0 < r) (hv : 0 < v) (hu0 : 0 < u0)
    (hs0 : 0 < s0) (euu : uu = u0 * cos (w * x / v) + s0 / (r * v) * sin (w * x / v)) :
    w * deriv (fun x ↦ s0 * cos (w * x / v) - r * v * u0 * sin (w * x / v)) x = (-r) * w ^ 2 * uu := by
  subst euu
  have hder : HasDerivAt (fun x ↦ s0 * cos (w * x / v) - r * v * u0 * sin (w * x / v)) _ x :=
    ((((hasDerivAt_id' _).const_mul w).div_const v).cos.const_mul s0).fun_sub ((((hasDerivAt_id' _).const_mul w).div_const v).sin.const_mul (r * v * u0))
  rw [hder.deriv]
  field_simp
  ring

end DisplacementAndStressOfALongitudinal
